import Mathlib

/-!
# Stability of a microbucket in a storage ring with one laser modulator

An electron in a storage ring has longitudinal position z, positive ahead of a reference electron at a zero crossing of the laser modulation, and relative energy deviation d. Each turn, a thin modulator changes d by −a·sin(q·z), where q is the laser wavenumber and a is the modulation amplitude divided by the reference energy. Linearised, the kick is d → d − ch·z, with chirp ch (equal to a·q at this crossing). The ring then changes z to z + r·d, using the new d; r is the dispersion R₅₆. Radiation, forces between electrons and transverse coupling are neglected. With K = ch·r, the linear map conserves W = z² − r·z·d + r·d²/ch. A motion zₙ = (−rho)ⁿ·z₀ with z₀ ≠ 0, changing side every turn with distance factor rho > 0, requires K = 2 + rho + 1/rho.
-/

open Real

namespace StabilityOfAMicrobucketInA

/-- For positive amplitude a and wavenumber q, the derivative of the energy kick −a·sin(q·z) with respect to z at the zero crossing z = 0 is −a·q. -/
theorem kick_slope_at_zero_crossing (q a : ℝ) (hq : 0 < q) (ha : 0 < a) :
    deriv (fun z ↦ (-a) * sin (q * z)) 0 = (-a) * q := by
  have hder : HasDerivAt (fun z ↦ (-a) * sin (q * z)) _ 0 :=
    ((hasDerivAt_id' _).const_mul q).sin.const_mul (-a)
  rw [hder.deriv]
  norm_num

/-- For nonzero chirp ch, completing the square in the energy deviation d gives W = (1 − K/4)·z² + (r/ch)·(d − ch·z/2)², where K = ch·r. -/
theorem quadratic_form_completed_square_in_energy (ch r z d : ℝ) (hne : ch ≠ 0) :
    z ^ 2 - r * z * d + r * d ^ 2 / ch = (1 - ch * r / 4) * z ^ 2 + r / ch * (d - ch * z / 2) ^ 2 := by
  field_simp
  ring

/-- For nonzero chirp ch, completing the square in the position z gives W = (z − r·d/2)² + (r/ch)·(1 − K/4)·d², where K = ch·r. -/
theorem quadratic_form_completed_square_in_position (ch r z d : ℝ) (hne : ch ≠ 0) :
    z ^ 2 - r * z * d + r * d ^ 2 / ch = (z - r * d / 2) ^ 2 + r / ch * (1 - ch * r / 4) * d ^ 2 := by
  field_simp
  ring

/-- For rho > 0, the expression 2 + rho + 1/rho, the value of K required for a motion that changes side every turn with distance factor rho, equals 4 + (√rho − 1/√rho)². -/
theorem alternating_motion_strength_eq_four_plus_square (rho : ℝ) (hrho : 0 < rho) :
    2 + rho + 1 / rho = 4 + (√rho - 1 / √rho) ^ 2 := by
  field_simp
  rw [Real.sq_sqrt (by positivity)]
  ring

end StabilityOfAMicrobucketInA
